import Mathlib

/-!
# Ideal Bose gas: occupation, fugacity and slope of the condensate fraction

Consider non-interacting, non-relativistic bosons in a periodic box, in the grand canonical ensemble at temperature T and chemical potential μ, with fugacity z = exp(μ/kT) and Boltzmann constant k. A one-particle state of energy ε contributes the factor 1/(1 − x) to the grand partition function, where x = z·exp(−ε/kT) lies between 0 and 1. Its mean occupation is x times the x-derivative of the logarithm of this factor. The ground level has zero energy and contains gs states; its mean population is ns = gs·z/(1 − z). At fixed density in the thermodynamic limit, the condensate fraction below the critical temperature is taken as given: 1 − (t/s)^(3/2), where t is the temperature T and s is the critical temperature.
-/

open Real

namespace IdealBoseGasOccupationFugacityAnd

/-- For positive x ≠ 1, x times the derivative of ln[1/(1 − x)] with respect to x equals x/(1 − x). For x < 1 this is the mean occupation of a one-particle state. -/
theorem mean_occupation_from_partition_factor (x : ℝ) (hx : 0 < x) (hne : 1 - x ≠ 0) :
    x * deriv (fun x ↦ log (1 / (1 - x))) x = x / (1 - x) := by
  have hder : HasDerivAt (fun x ↦ log (1 / (1 - x))) _ x :=
    ((hasDerivAt_const _ 1).fun_div ((hasDerivAt_id' _).const_sub 1) hne).log (by positivity)
  rw [hder.deriv]
  field_simp
  ring

/-- For positive degeneracy gs and population ns, inserting the fugacity z = ns/(ns + gs) into the ground-level population gs·z/(1 − z) gives ns. -/
theorem fugacity_reproduces_ground_level_population (gs ns : ℝ) (hgs : 0 < gs) (hns : 0 < ns) (hne : 1 - ns / (ns + gs) ≠ 0) :
    gs * (ns / (ns + gs)) / (1 - ns / (ns + gs)) = ns := by
  grind

/-- The expression 1 − (t/s)^(3/2) for the condensate fraction below the critical temperature s > 0 has derivative −3/(2s) with respect to the temperature t at t = s. -/
theorem condensate_fraction_formula_slope_at_critical_temperature (s : ℝ) (hs : 0 < s) :
    deriv (fun t ↦ 1 - (√(t / s)) ^ 3) s = (-3) / (2 * s) := by
  have hder : HasDerivAt (fun t ↦ 1 - (√(t / s)) ^ 3) _ s :=
    ((((hasDerivAt_id' _).div_const s).sqrt (by positivity)).fun_pow 3).const_sub 1
  rw [hder.deriv]
  field_simp
  ring

end IdealBoseGasOccupationFugacityAnd
